import Mathlib

/-!
# Crystal nucleation: width of the barrier and spreading of the cluster size

In an undercooled liquid, the size of a spherical crystal cluster performs a random walk by single atoms, obeying detailed balance, over a high free-energy barrier. Here d is |Δμ|, the chemical potential per atom of the liquid minus that of the solid, kt is the thermal energy kT, and Nn is the number of atoms in the critical cluster. The barrier height in units of kT is B = Nn·d/(2·kt). Near the top, the free energy of a cluster of n atoms is approximated by ΔG/kT ≈ B − (n − Nn)²/(2σ²), with σ² = 3·kt·Nn/d. The symbol sg is this width σ, ff is the attachment rate f⁺, taken constant near the top, and tt is the time since starting at the critical size. In these approximations the mean-square change in size m obeys dm/dtt = 2·ff + 2·ff·m/sg².
-/

open Real

namespace CrystalNucleationWidthOfTheBarrier

/-- The squared width of the barrier top, σ² = 3·kt·Nn/d, equals 3·Nn²/(2B), where B = Nn·d/(2·kt) is the barrier height in units of kT. -/
theorem barrier_width_sq_in_terms_of_reduced_barrier (d kt Nn : ℝ) (hd : 0 < d) (hkt : 0 < kt) (hNn : 0 < Nn) :
    3 * kt * Nn / d = 3 * Nn ^ 2 / (2 * (Nn * d / (2 * kt))) := by
  field_simp

/-- The expression m = sg²·(exp(2·ff·tt/sg²) − 1) for the mean-square change in cluster size satisfies dm/dtt = 2·ff + 2·ff·m/sg² at positive times. -/
theorem mean_square_size_change_solves_moment_equation (sg ff tt : ℝ) (hsg : 0 < sg) (hff : 0 < ff) (htt : 0 < tt) :
    deriv (fun tt ↦ sg ^ 2 * (exp (2 * ff * tt / sg ^ 2) - 1)) tt = 2 * ff + 2 * ff * (sg ^ 2 * (exp (2 * ff * tt / sg ^ 2) - 1)) / sg ^ 2 := by
  have hder : HasDerivAt (fun tt ↦ sg ^ 2 * (exp (2 * ff * tt / sg ^ 2) - 1)) _ tt :=
    ((((hasDerivAt_id' _).const_mul (2 * ff)).div_const (sg ^ 2)).exp.sub_const 1).const_mul (sg ^ 2)
  rw [hder.deriv]
  field_simp
  ring

end CrystalNucleationWidthOfTheBarrier
